import Mathlib

/-!
# Hydrogen fraction and radical branching in an H₂/O₂ feed

A hot, well-mixed chamber at fixed temperature is fed with H₂ and O₂ at fixed total number density n. Dilute radicals react only by H + O₂ → OH + O (rate constant k₁), O + H₂ → OH + H (k₂) and OH + H₂ → H₂O + H, while [H₂] and [O₂] stay constant. The walls remove H and O, but no OH, with frequencies independent of the feed composition.

The H₂ fraction of the feed is x, and q = L_O/(k₂n), where L_O is the wall-loss frequency of O. Radicals multiply exactly when the wall-loss frequency of H is below 2k₁n · x(1 − x)/(x + q). The factor x(1 − x)/(x + q) is the scaled loss threshold. The H₂ fraction at which it is largest is xs = √(q² + q) − q.
-/

open Real

namespace HydrogenFractionAndRadicalBranchingIn

/-- For positive x and q, the derivative of the scaled loss threshold x(1 − x)/(x + q) with respect to the H₂ fraction x is (q − 2qx − x²)/(x + q)². -/
theorem deriv_scaled_loss_threshold (x q : ℝ) (hx : 0 < x) (hq : 0 < q) :
    deriv (fun x ↦ x * (1 - x) / (x + q)) x = (q - 2 * q * x - x ^ 2) / (x + q) ^ 2 := by
  have hder : HasDerivAt (fun x ↦ x * (1 - x) / (x + q)) _ x :=
    ((hasDerivAt_id' _).fun_mul ((hasDerivAt_id' _).const_sub 1)).fun_div ((hasDerivAt_id' _).add_const q) (by positivity)
  rw [hder.deriv]
  ring

/-- At the H₂ fraction xs = √(q² + q) − q, the scaled loss threshold equals 1 − 2xs. -/
theorem scaled_loss_threshold_at_optimal_fraction (q xs : ℝ) (hq : 0 < q) (hne : xs + q ≠ 0) (exs : xs = √(q ^ 2 + q) - q) :
    xs * (1 - xs) / (xs + q) = 1 - 2 * xs := by
  subst exs
  grind

end HydrogenFractionAndRadicalBranchingIn
